import Mathlib

/-!
# Charge pumping in a MOSFET: charge balance and electron emission of interface traps

The gate of a silicon n-channel MOSFET is driven by trapezoidal voltage pulses. At the high level every empty interface trap captures an electron; at the low level every trap still filled captures a hole. Between the threshold and flat-band voltages there is no capture: traps emit electrons during the fall and holes during the rise.

For traps at one energy, w is the fraction that keep their electron through the fall, and p is the fraction that keep their hole through the rise. The electron emission rate r is taken as constant during the fall, and t is the time for which the traps have been emitting. The fraction still filled after that time is taken to be exp(−r·t).
-/

open Real

namespace ChargePumpingInAMosfetCharge

/-- Per trap and cycle, the holes captured minus the holes emitted, w − (1 − p), equal the electrons captured minus the electrons emitted, p − (1 − w). -/
theorem net_holes_eq_net_electrons_per_cycle (w p : ℝ) (hw : 0 < w) (hp : 0 < p) :
    w - (1 - p) = p - (1 - w) := by
  ring

/-- For a positive emission rate r and a positive time t, the derivative of the filled fraction exp(−r·t) with respect to t is −r times that fraction. -/
theorem filled_fraction_satisfies_emission_rate_equation (r t : ℝ) (hr : 0 < r) (ht : 0 < t) :
    deriv (fun t ↦ exp ((-r) * t)) t = (-r) * exp ((-r) * t) := by
  have hder : HasDerivAt (fun t ↦ exp ((-r) * t)) _ t :=
    ((hasDerivAt_id' _).const_mul (-r)).exp
  rw [hder.deriv]
  ring

end ChargePumpingInAMosfetCharge
